import Mathlib

/-!
# Algebraic steps for Hellmann–Feynman results: ⟨1/r²⟩ in the Coulomb problem and the pull on a proton in H₂⁺

In atomic units, an electron with radial quantum number 2, bound to a nucleus of charge Z, has energy E = −Z²/(2(l+3)²). The angular momentum quantum number l is treated as real; nu = l+3 is the principal quantum number. The Hellmann–Feynman theorem, taken as a premise, gives ⟨1/r²⟩ = (∂E/∂l)/(l+1/2).

In H₂⁺, protons A and B lie at z = −R/2 and z = R/2, at distances r_A and r_B from the electron. Here x is the prolate spheroidal coordinate ξ = (r_A+r_B)/R; η = (r_A−r_B)/R is called t in the distance identity and l in the decomposition. In units of R/2, r_A = ξ+η, z+R/2 = 1+ξη, and the squared distance from the axis is (ξ²−1)(1−η²). The pull of an axially symmetric electron cloud on A is proportional to the integral over ξ and η of its density times the kernel (1+ξη)(ξ−η)/(ξ+η)².
-/

open Real

namespace AlgebraicStepsForHellmannFeynmanResults

/-- For Z > 0 and l > 0, the derivative of the energy −Z²/(2(l+3)²) with respect to l at fixed Z, divided by l + 1/2, equals Z²/(nu³(l + 1/2)), where nu = l + 3. -/
theorem coulomb_energy_slope_in_l_div_l_add_half (Z l nu : ℝ) (hZ : 0 < Z) (hl : 0 < l) (enu : nu = l + 3) :
    deriv (fun l ↦ (-Z ^ 2) / (2 * (l + 3) ^ 2)) l / (l + 1 / 2) = Z ^ 2 / (nu ^ 3 * (l + 1 / 2)) := by
  subst enu
  have hder : HasDerivAt (fun l ↦ (-Z ^ 2) / (2 * (l + 3) ^ 2)) _ l :=
    (hasDerivAt_const _ (-Z ^ 2)).fun_div ((((hasDerivAt_id' _).add_const 3).fun_pow 2).const_mul 2) (by positivity)
  rw [hder.deriv]
  field_simp
  ring

/-- With x = ξ > 0, t = η and lengths in units of R/2, the electron's squared distance from the axis, (x²−1)(1−t²), plus its squared axial offset from proton A, (1+xt)², equals its squared distance from A, (x+t)². -/
theorem spheroidal_squared_distance_to_proton_a (x t : ℝ) (hx : 0 < x) :
    (x ^ 2 - 1) * (1 - t ^ 2) + (1 + x * t) ^ 2 = (x + t) ^ 2 := by
  ring

/-- For x = ξ > 0 and l = η > 0, the kernel (1+xl)(x−l)/(x+l)² of the electron's pull on proton A equals 2x(1−x²)/(x+l)² + (3x²−1)/(x+l) − x. -/
theorem pull_kernel_partial_fraction_decomposition (x l : ℝ) (hx : 0 < x) (hl : 0 < l) :
    (1 + x * l) * (x - l) / (x + l) ^ 2 = 2 * x * (1 - x ^ 2) / (x + l) ^ 2 + (3 * x ^ 2 - 1) / (x + l) - x := by
  field_simp
  ring

end AlgebraicStepsForHellmannFeynmanResults
